import Mathlib

/-!
# Read noise margin of a load-free four-transistor memory cell: correct and wrong high level

A memory cell of two cross-coupled drivers and two access transistors, all n-channel, is read with wordline and bitlines at V_DD. Currents follow the square law with a common threshold; load and leakage currents vanish. Here t is the threshold V_T, u = V_DD−V_T, q = √r with r = β_driver/β_access, and D = 1+q²+2q³. x is a driver's gate voltage and y its storage-node voltage. All variables are positive.

A driver in the triode region gives x = g(y) = t−u/q²+u²/(2q²y)+(1+q²)y/(2q²). A saturated driver gives the line y = u−q(x−t). The wrong line starts at V_DD = u+t instead of u.

Two noise sources of size V_n raise the gate fed by the low node and lower the gate fed by the high node. The noise margin is the largest V_n preserving the stored state. In expressions for (1+q)V_n, y is the low node's voltage.
-/

open Real

namespace ReadNoiseMarginOfALoad

/-- At gate voltage x = g(y), the triode current of the driver equals the saturation current of the access transistor: q²[2(x−t)y − y²] = (u−y)². -/
theorem triode_branch_satisfies_current_balance (u t q y : ℝ) (hu : 0 < u) (ht : 0 < t) (hq : 0 < q) (hy : 0 < y) :
    q ^ 2 * (2 * (t - u / q ^ 2 + u ^ 2 / (2 * q ^ 2 * y) + (1 + q ^ 2) * y / (2 * q ^ 2) - t) * y - y ^ 2) = (u - y) ^ 2 := by
  field_simp
  ring

/-- With the high side on the wrong line and the low side in the triode region, the expression u + t − q(y−t) − g(y) for (1+q)V_n equals u + t + (q−1)t + u/q² − [u²/(2q²y) + Dy/(2q²)]. -/
theorem noise_voltage_expression_with_wrong_line (u t q y : ℝ) (hu : 0 < u) (ht : 0 < t) (hq : 0 < q) (hy : 0 < y) :
    u + t - q * (y - t) - (t + ((u - y) ^ 2 + q ^ 2 * y ^ 2) / (2 * q ^ 2 * y)) = u + t + (q - 1) * t + u / q ^ 2 - (u ^ 2 / (2 * q ^ 2 * y) + (1 + q ^ 2 + 2 * q ^ 3) * y / (2 * q ^ 2)) := by
  field_simp
  ring

/-- At the knee node voltage y = u/(1+q), the triode branch gives the gate voltage t + u/(1+q). -/
theorem triode_branch_gate_voltage_at_knee (u t q : ℝ) (hu : 0 < u) (ht : 0 < t) (hq : 0 < q) :
    t - u / q ^ 2 + u ^ 2 / (2 * q ^ 2 * (u / (1 + q))) + (1 + q ^ 2) * (u / (1 + q)) / (2 * q ^ 2) = t + u / (1 + q) := by
  field_simp
  ring

/-- At the knee gate voltage t + u/(1+q), the wrong line gives a node voltage one threshold t above the knee value u/(1+q). -/
theorem wrong_line_one_threshold_above_knee (u t q : ℝ) (hu : 0 < u) (ht : 0 < t) (hq : 0 < q) :
    u + t - q * (t + u / (1 + q) - t) = u / (1 + q) + t := by
  field_simp
  ring

/-- The line y = u − q(x−t) satisfies the current balance (u−y)² = q²(x−t)² of a saturated driver and a saturated access transistor. -/
theorem saturated_line_satisfies_current_balance (u t q x : ℝ) (hu : 0 < u) (ht : 0 < t) (hq : 0 < q) (hx : 0 < x) :
    (u - (u - q * (x - t))) ^ 2 = q ^ 2 * (x - t) ^ 2 := by
  ring

/-- At the knee gate voltage t + u/(1+q), the correct line gives the knee node voltage u/(1+q). -/
theorem saturated_line_passes_through_knee (u t q : ℝ) (hu : 0 < u) (ht : 0 < t) (hq : 0 < q) :
    u - q * (t + u / (1 + q) - t) = u / (1 + q) := by
  field_simp
  ring

/-- With the high side on the correct line and the low side in the triode region, the expression u − q(y−t) − g(y) for (1+q)V_n equals (q−1)t + (1+q²)u/q² − [u²/(2q²y) + Dy/(2q²)]. -/
theorem noise_voltage_expression_with_correct_line (u t q y : ℝ) (hu : 0 < u) (ht : 0 < t) (hq : 0 < q) (hy : 0 < y) :
    u - q * (y - t) - (t + ((u - y) ^ 2 + q ^ 2 * y ^ 2) / (2 * q ^ 2 * y)) = (q - 1) * t + (1 + q ^ 2) * u / q ^ 2 - (u ^ 2 / (2 * q ^ 2 * y) + (1 + q ^ 2 + 2 * q ^ 3) * y / (2 * q ^ 2)) := by
  field_simp
  ring

/-- With the cell ratio r = q², the difference (1+r)² − D equals r(q−1)². -/
theorem one_plus_cell_ratio_squared_minus_d_factors (q : ℝ) (hq : 0 < q) :
    (1 + q ^ 2) ^ 2 - (1 + q ^ 2 + 2 * q ^ 3) = q ^ 2 * (q - 1) ^ 2 := by
  ring

/-- D minus the square of the knee voltage's denominator 1+q equals 2q(r−1), where r = q² is the cell ratio. -/
theorem d_minus_knee_denominator_squared_factors (q : ℝ) (hq : 0 < q) :
    1 + q ^ 2 + 2 * q ^ 3 - (1 + q) ^ 2 = 2 * q * (q ^ 2 - 1) := by
  ring

/-- With both drivers saturated, the expression u − q(y−t) − [t + (u−y)/q] for (1+q)V_n has derivative 1/q − q with respect to the low node's voltage y. -/
theorem noise_voltage_slope_with_both_drivers_saturated (u t q y : ℝ) (hu : 0 < u) (ht : 0 < t) (hq : 0 < q) (hy : 0 < y) :
    deriv (fun y ↦ u - q * (y - t) - (t + (u - y) / q)) y = 1 / q - q := by
  have hder : HasDerivAt (fun y ↦ u - q * (y - t) - (t + (u - y) / q)) _ y :=
    ((((hasDerivAt_id' _).sub_const t).const_mul q).const_sub u).fun_sub ((((hasDerivAt_id' _).const_sub u).div_const q).const_add t)
  rw [hder.deriv]
  ring

/-- The margin formula from the wrong line, [u + t + (q−1)t + (u/q²)(1−√D)]/(1+q), exceeds the one from the correct line, [(q−1)t + (u/q²)(1+q²−√D)]/(1+q), by exactly t/(1+q). -/
theorem wrong_margin_formula_excess (u t q : ℝ) (hu : 0 < u) (ht : 0 < t) (hq : 0 < q) :
    (u + t + (q - 1) * t + u / q ^ 2 * (1 - √(1 + q ^ 2 + 2 * q ^ 3))) / (1 + q) - ((q - 1) * t + u / q ^ 2 * (1 + q ^ 2 - √(1 + q ^ 2 + 2 * q ^ 3))) / (1 + q) = t / (1 + q) := by
  field_simp
  ring

end ReadNoiseMarginOfALoad
